import Mathlib

/-!
# Potential decay in a conducting layer under a metal contact

A uniform, isotropic conducting layer lies on an insulating substrate and carries a long metal contact, an equipotential at zero potential. Under the contact, the slowest-decaying mode of the potential is, up to a constant amplitude, exp(−q·x)·cos(q·z). Here x is the distance from the contact's leading edge, z is the height above the layer's lower face, and q is the decay constant along x.

Two potentials are measured at the lower face relative to the metal: va at the point nearer the leading edge and vb at the farther point. The distance between the two points is dd. With both readings assigned to the slowest mode, the decay constant is log(va/vb)/dd, where log is the natural logarithm.
-/

open Real

namespace PotentialDecayInAConductingLayer

/-- The vertical derivative of the mode's potential is zero at the layer's lower face. -/
theorem vertical_potential_gradient_zero_at_lower_face (x q : ℝ) (hx : 0 < x) (hq : 0 < q) :
    deriv (fun z ↦ exp ((-q) * x) * cos (q * z)) 0 = 0 := by
  have hder : HasDerivAt (fun z ↦ exp ((-q) * x) * cos (q * z)) _ 0 :=
    ((hasDerivAt_id' _).const_mul q).cos.const_mul (exp ((-q) * x))
  rw [hder.deriv]
  norm_num

/-- The derivative of the decay constant with respect to the nearer potential, multiplied by that potential, is one over the distance between the measuring points. -/
theorem decay_constant_sensitivity_to_nearer_potential (va vb dd : ℝ) (hva : 0 < va) (hvb : 0 < vb) (hdd : 0 < dd) :
    va * deriv (fun va ↦ log (va / vb) / dd) va = 1 / dd := by
  have hder : HasDerivAt (fun va ↦ log (va / vb) / dd) _ va :=
    (((hasDerivAt_id' _).div_const vb).log (by positivity)).div_const dd
  rw [hder.deriv]
  field_simp

/-- The derivative of the decay constant with respect to the farther potential, multiplied by that potential, is minus one over the distance between the measuring points. -/
theorem decay_constant_sensitivity_to_farther_potential (va vb dd : ℝ) (hva : 0 < va) (hvb : 0 < vb) (hdd : 0 < dd) :
    vb * deriv (fun vb ↦ log (va / vb) / dd) vb = (-1) / dd := by
  have hder : HasDerivAt (fun vb ↦ log (va / vb) / dd) _ vb :=
    (((hasDerivAt_const _ va).fun_div (hasDerivAt_id' _) (by positivity)).log (by positivity)).div_const dd
  rw [hder.deriv]
  field_simp
  ring

end PotentialDecayInAConductingLayer
